import Mathlib

/-!
# Correlation energy of the one-dimensional Moshinsky atom

Two spin-1/2 fermions on a line, in a harmonic trap, interact through the potential kz·(x₁−x₂)²/2; ħ, mass and trap frequency equal 1. The centre-of-mass mode has frequency 1 and the relative mode frequency z>0, so the spring constant is kz=(z²−1)/2. The Kohn–Sham determinant, which reproduces the ground-state density, doubly occupies a Gaussian orbital of frequency zs=2z/(1+z).

The following are taken as given. The ground state has energy (1+z)/2, kinetic energy (1+z)/4 and interaction energy kz/(2z). The determinant has energy expectation value (zs²+1+kz)/(2zs), kinetic energy zs/2 and interaction (Hartree plus exchange) energy kz/(2zs). The restricted Hartree–Fock orbital has frequency √(1+kz).

Ecz is the correlation energy, ground state minus Kohn–Sham determinant; Tcz and Ucz are its kinetic and interaction parts. The hypotheses give these three as closed forms in z, and the theorems are algebraic identities among these expressions.
-/

open Real

namespace CorrelationEnergyOfTheOneDimensional

/-- The ground-state kinetic energy (1+z)/4 minus the Kohn–Sham kinetic energy zs/2 equals Tcz = (z−1)²/(4(1+z)). -/
theorem kinetic_correlation_energy_closed_form (z Tcz zs : ℝ) (hz : 0 < z) (eTcz : Tcz = (z - 1) ^ 2 / (4 * (1 + z)))
    (ezs : zs = 2 * z / (1 + z)) :
    (1 + z) / 4 - zs / 2 = Tcz := by
  subst ezs eTcz
  field_simp
  ring

/-- The ground-state interaction energy kz/(2z) minus the Hartree plus exchange energy kz/(2zs) equals Ucz = −(z−1)²(1+z)/(8z). -/
theorem interaction_correlation_energy_closed_form (z Ucz kz zs : ℝ) (hz : 0 < z) (eUcz : Ucz = (-(z - 1) ^ 2) * (1 + z) / (8 * z))
    (ekz : kz = (z ^ 2 - 1) / 2) (ezs : zs = 2 * z / (1 + z)) :
    kz / (2 * z) - kz / (2 * zs) = Ucz := by
  subst ezs ekz eUcz
  field_simp
  ring

/-- In terms of the spring constant, the interaction part Ucz of the correlation energy equals −kz(z−1)/(4z). -/
theorem interaction_correlation_energy_via_spring_constant (z Ucz kz : ℝ) (hz : 0 < z) (eUcz : Ucz = (-(z - 1) ^ 2) * (1 + z) / (8 * z))
    (ekz : kz = (z ^ 2 - 1) / 2) :
    (-kz) * (z - 1) / (4 * z) = Ucz := by
  subst ekz eUcz
  ring

/-- The kinetic part Tcz and the interaction part Ucz add up to the correlation energy Ecz = −(z−1)²(1+z²)/(8z(1+z)). -/
theorem kinetic_and_interaction_parts_sum_to_correlation_energy (z Ecz Tcz Ucz : ℝ) (hz : 0 < z)
    (eEcz : Ecz = (-(z - 1) ^ 2) * (1 + z ^ 2) / (8 * z * (1 + z)))
    (eTcz : Tcz = (z - 1) ^ 2 / (4 * (1 + z)))
    (eUcz : Ucz = (-(z - 1) ^ 2) * (1 + z) / (8 * z)) :
    Tcz + Ucz = Ecz := by
  subst eUcz eTcz eEcz
  field_simp
  ring

/-- The squared Hartree–Fock frequency 1+kz is the mean of the squares of the mode frequencies 1 and z. -/
theorem hartree_fock_frequency_squared_eq_mean_square_of_mode_frequencies (z kz : ℝ) (hz : 0 < z) (ekz : kz = (z ^ 2 - 1) / 2) :
    1 + kz = (1 + z ^ 2) / 2 := by
  subst ekz
  ring

/-- The kinetic part Tcz of the correlation energy is half the difference between the arithmetic mean (1+z)/2 of the mode frequencies and their harmonic mean, the Kohn–Sham frequency zs. -/
theorem kinetic_correlation_energy_eq_half_arithmetic_minus_harmonic_mean (z Tcz zs : ℝ) (hz : 0 < z) (eTcz : Tcz = (z - 1) ^ 2 / (4 * (1 + z)))
    (ezs : zs = 2 * z / (1 + z)) :
    ((1 + z) / 2 - zs) / 2 = Tcz := by
  subst ezs eTcz
  field_simp
  ring

/-- The ground-state energy (1+z)/2 minus the energy expectation value (zs²+1+kz)/(2zs) of the Kohn–Sham determinant equals Ecz = −(z−1)²(1+z²)/(8z(1+z)). -/
theorem ground_energy_minus_kohn_sham_expectation_eq_correlation_energy (z Ecz kz zs : ℝ) (hz : 0 < z)
    (eEcz : Ecz = (-(z - 1) ^ 2) * (1 + z ^ 2) / (8 * z * (1 + z)))
    (ekz : kz = (z ^ 2 - 1) / 2) (ezs : zs = 2 * z / (1 + z)) :
    (1 + z) / 2 - (zs ^ 2 + 1 + kz) / (2 * zs) = Ecz := by
  subst ezs ekz eEcz
  field_simp
  ring

end CorrelationEnergyOfTheOneDimensional
